import Mathlib

/-!
# Peak of the impact-ionisation substrate current in a velocity-saturated transistor

A velocity-saturated n-channel transistor has drain voltage Vs > 0 and gate overdrive u. Its saturation voltage is a·u, with constant a > 0, leaving y = Vs−a·u across the high-field drain region of fixed length ℓ. The channel current is assumed proportional to u and the impact-ionisation yield to y·exp(−bs/y), where bs = B·ℓ > 0 and B is the ionisation field constant. The substrate current is then proportional to f(y) = (Vs−y)·y·exp(−bs/y). It peaks at y = ys, the positive root of P(y) = 2y²−(Vs−bs)·y−bs·Vs. More generally, the channel current may scale as uᵐ and the yield as yⁿ·exp(−bs/y). For a field decaying exponentially away from the drain, v is ℓ times the local field, and the yield is proportional to ∫₀ʸ exp(−bs/v) dv. The functions H₁(v) = v²·exp(−bs/v)/(bs+v) and H₂(v) = v²·exp(−bs/v)/(bs+2v) serve to bound this integral.
-/

open Real

namespace PeakOfTheImpactIonisationSubstrate

/-- For y > 0, the derivative of the substrate-current shape f with respect to the high-field voltage y is −exp(−bs/y)·P(y)/y. -/
theorem substrate_current_shape_derivative (y Vs bs : ℝ) (hy : 0 < y) (hVs : 0 < Vs) (hbs : 0 < bs) :
    deriv (fun y ↦ (Vs - y) * y * exp ((-bs) / y)) y = (-exp ((-bs) / y)) * (2 * y ^ 2 - (Vs - bs) * y - bs * Vs) / y := by
  have hder : HasDerivAt (fun y ↦ (Vs - y) * y * exp ((-bs) / y)) _ y :=
    (((hasDerivAt_id' _).const_sub Vs).fun_mul (hasDerivAt_id' _)).fun_mul ((hasDerivAt_const _ (-bs)).fun_div (hasDerivAt_id' _) (by positivity)).exp
  rw [hder.deriv]
  field_simp
  ring

/-- At half the drain voltage, y = Vs/2, the quadratic P equals −bs·Vs/2. -/
theorem peak_quadratic_at_half_drain_voltage (Vs bs : ℝ) (hVs : 0 < Vs) (hbs : 0 < bs) :
    2 * (Vs / 2) ^ 2 - (Vs - bs) * (Vs / 2) - bs * Vs = (-bs) * Vs / 2 := by
  ring

/-- At the full drain voltage, y = Vs, the quadratic P equals Vs². -/
theorem peak_quadratic_at_full_drain_voltage (Vs bs : ℝ) (hVs : 0 < Vs) (hbs : 0 < bs) :
    2 * Vs ^ 2 - (Vs - bs) * Vs - bs * Vs = Vs ^ 2 := by
  ring

/-- At fixed bs, the derivative of the high-field voltage at the peak, ys, with respect to the drain voltage is (ys + bs)/(4·ys − Vs + bs), the denominator being assumed nonzero. -/
theorem peak_high_field_voltage_derivative_in_drain_voltage (Vs bs ys : ℝ) (hVs : 0 < Vs) (hbs : 0 < bs) (hne : 4 * ys - Vs + bs ≠ 0)
    (eys : ys = (Vs - bs + √((Vs - bs) ^ 2 + 8 * bs * Vs)) / 4) :
    deriv (fun Vs ↦ (Vs - bs + √((Vs - bs) ^ 2 + 8 * bs * Vs)) / 4) Vs = (ys + bs) / (4 * ys - Vs + bs) := by
  subst eys
  have hder : HasDerivAt (fun Vs ↦ (Vs - bs + √((Vs - bs) ^ 2 + 8 * bs * Vs)) / 4) _ Vs :=
    (((hasDerivAt_id' _).sub_const bs).fun_add (((((hasDerivAt_id' _).sub_const bs).fun_pow 2).fun_add ((hasDerivAt_id' _).const_mul (8 * bs))).sqrt (by positivity))).div_const 4
  rw [hder.deriv]
  grind

/-- At fixed bs, the derivative of the saturation voltage at the peak, a·u = Vs − ys, with respect to the drain voltage is (3·ys − Vs)/√((Vs − bs)² + 8·bs·Vs). -/
theorem peak_saturation_voltage_derivative_in_drain_voltage (Vs bs ys : ℝ) (hVs : 0 < Vs) (hbs : 0 < bs) (hne : √((Vs - bs) ^ 2 + 8 * bs * Vs) ≠ 0)
    (eys : ys = (Vs - bs + √((Vs - bs) ^ 2 + 8 * bs * Vs)) / 4) :
    deriv (fun Vs ↦ Vs - (Vs - bs + √((Vs - bs) ^ 2 + 8 * bs * Vs)) / 4) Vs = (3 * ys - Vs) / √((Vs - bs) ^ 2 + 8 * bs * Vs) := by
  subst eys
  have hder : HasDerivAt (fun Vs ↦ Vs - (Vs - bs + √((Vs - bs) ^ 2 + 8 * bs * Vs)) / 4) _ Vs :=
    (hasDerivAt_id' _).fun_sub ((((hasDerivAt_id' _).sub_const bs).fun_add (((((hasDerivAt_id' _).sub_const bs).fun_pow 2).fun_add ((hasDerivAt_id' _).const_mul (8 * bs))).sqrt (by positivity))).div_const 4)
  rw [hder.deriv]
  field_simp
  ring

/-- The expression for the peak position under general power laws, [n·Vs − bs + √((n·Vs − bs)² + 4(m + n)·bs·Vs)]/(2(m + n)), equals ys when m = n = 1. -/
theorem power_law_peak_formula_at_unit_exponents (Vs bs ys : ℝ) (hVs : 0 < Vs) (hbs : 0 < bs)
    (eys : ys = (Vs - bs + √((Vs - bs) ^ 2 + 8 * bs * Vs)) / 4) :
    (1 * Vs - bs + √((1 * Vs - bs) ^ 2 + 4 * (1 + 1) * bs * Vs)) / (2 * (1 + 1)) = ys := by
  subst eys
  ring

/-- For v > 0, the derivative of H₁ with respect to v is the yield integrand exp(−bs/v) times 1 + bs·v/(bs + v)². -/
theorem yield_upper_bound_function_derivative (v bs : ℝ) (hv : 0 < v) (hbs : 0 < bs) :
    deriv (fun v ↦ v ^ 2 * exp ((-bs) / v) / (bs + v)) v = exp ((-bs) / v) * (1 + bs * v / (bs + v) ^ 2) := by
  have hder : HasDerivAt (fun v ↦ v ^ 2 * exp ((-bs) / v) / (bs + v)) _ v :=
    (((hasDerivAt_id' _).fun_pow 2).fun_mul ((hasDerivAt_const _ (-bs)).fun_div (hasDerivAt_id' _) (by positivity)).exp).fun_div ((hasDerivAt_id' _).const_add bs) (by positivity)
  rw [hder.deriv]
  field_simp
  ring

/-- For v > 0, the derivative of H₂ with respect to v is the yield integrand exp(−bs/v) times 1 − 2v²/(bs + 2v)². -/
theorem yield_lower_bound_function_derivative (v bs : ℝ) (hv : 0 < v) (hbs : 0 < bs) :
    deriv (fun v ↦ v ^ 2 * exp ((-bs) / v) / (bs + 2 * v)) v = exp ((-bs) / v) * (1 - 2 * v ^ 2 / (bs + 2 * v) ^ 2) := by
  have hder : HasDerivAt (fun v ↦ v ^ 2 * exp ((-bs) / v) / (bs + 2 * v)) _ v :=
    (((hasDerivAt_id' _).fun_pow 2).fun_mul ((hasDerivAt_const _ (-bs)).fun_div (hasDerivAt_id' _) (by positivity)).exp).fun_div (((hasDerivAt_id' _).const_mul 2).const_add bs) (by positivity)
  rw [hder.deriv]
  field_simp
  ring

end PeakOfTheImpactIonisationSubstrate
